import Mathlib

/-!
# Absorption and scattering length of a neutron near a single nuclear level

A neutron of energy E and wave number kk undergoes s-wave scattering by fixed, unpolarised nuclei. One isotope, of atom fraction p, has a Breit–Wigner level at energy Eᵣ with spin weight g. Dl is E − Eᵣ, Gn is the neutron width and Gc is the absorption width. We assume Gn ≪ Gc, so Gc replaces the total width, and kk·R ≪ 1, with R the potential scattering length.

The averaged scattering length b = b′ − ib″ then has b′ = R + Ax/(1 + x²) and b″ = A/(1 + x²), where x = 2·Dl/Gc is the detuning and A = pg·Gn/(kk·Gc). The first theorem omits the weight pg common to both sides. In the second, ll is a positive value of the detuning x.
-/

open Real

namespace AbsorptionAndScatteringLengthOfA

/-- The Breit–Wigner absorption cross section, with the total width replaced by the absorption width, equals 4πb″/kk. The common weight pg is omitted from both sides. -/
theorem breit_wigner_absorption_eq_four_pi_over_k_mul_absorptive_length (Gn Gc kk Dl : ℝ) (hGn : 0 < Gn) (hGc : 0 < Gc) (hkk : 0 < kk)
    (hne : Dl ^ 2 + Gc ^ 2 / 4 ≠ 0) (hne1 : 1 + (2 * Dl / Gc) ^ 2 ≠ 0) :
    π / kk ^ 2 * Gn * Gc / (Dl ^ 2 + Gc ^ 2 / 4) = 4 * π / kk * (Gn / (kk * Gc)) / (1 + (2 * Dl / Gc) ^ 2) := by
  field_simp
  ring

/-- The function x/(1 + x²), which gives the shape of the resonant part of b′, takes the same value at a positive detuning ll and at its reciprocal 1/ll. -/
theorem resonant_real_part_shape_eq_at_reciprocal_detuning (ll : ℝ) (hll : 0 < ll) :
    1 / ll / (1 + 1 / ll ^ 2) = ll / (1 + ll ^ 2) := by
  field_simp
  ring

end AbsorptionAndScatteringLengthOfA
